import Mathlib

/-!
# Positron detrapping from Mg acceptors in GaN

A positron in GaN starts free and can annihilate, be captured by a vacancy, or be bound weakly to a negative Mg ion, from which lattice vibrations can free it. Vacancies do not release it. Free positrons are thermal, in a parabolic band; traps are empty, with one bound orbital per Mg ion.

The rates per positron are ks for capture by all Mg ions, kv for capture by vacancies, d for escape from a Mg ion, and lb for annihilation, equal in the free and Mg-bound states. The vacancy fraction is the fraction of positrons that annihilate at vacancies.

The temperature is t, and b is the binding energy at a Mg ion divided by the Boltzmann constant. At constant ks, Mg density, effective mass and binding energy, d is proportional to (√t)³ exp(−b/t). In the last theorem kv = A/√t, with A constant.
-/

open Real

namespace PositronDetrappingFromMgAcceptorsIn

/-- The derivative of the vacancy fraction with respect to the escape rate, at fixed capture and annihilation rates, is kv·lb·ks/(lb + d)² divided by the square of the fraction's denominator. -/
theorem deriv_vacancy_fraction_wrt_escape_rate (ks kv lb d : ℝ) (hks : 0 < ks) (hkv : 0 < kv) (hlb : 0 < lb) (hd : 0 < d) :
    deriv (fun d ↦ kv / (kv + lb + lb * ks / (lb + d))) d = kv * lb * ks / (lb + d) ^ 2 / (kv + lb + lb * ks / (lb + d)) ^ 2 := by
  have hder : HasDerivAt (fun d ↦ kv / (kv + lb + lb * ks / (lb + d))) _ d :=
    (hasDerivAt_const _ kv).fun_div (((hasDerivAt_const _ (lb * ks)).fun_div ((hasDerivAt_id' _).const_add lb) (by positivity)).const_add (kv + lb)) (by positivity)
  rw [hder.deriv]
  ring

/-- The temperature derivative of the factor (√t)³ exp(−b/t) in the escape rate is this factor divided by t, times 3/2 + b/t. -/
theorem deriv_escape_rate_temperature_factor (b t : ℝ) (hb : 0 < b) (ht : 0 < t) :
    deriv (fun t ↦ (√t) ^ 3 * exp ((-b) / t)) t = (√t) ^ 3 * exp ((-b) / t) / t * (3 / 2 + b / t) := by
  have hder : HasDerivAt (fun t ↦ (√t) ^ 3 * exp ((-b) / t)) _ t :=
    (((hasDerivAt_id' _).sqrt (by positivity)).fun_pow 3).fun_mul ((hasDerivAt_const _ (-b)).fun_div (hasDerivAt_id' _) (by positivity)).exp
  rw [hder.deriv]
  grind

/-- In the limit of fast escape from the Mg ions, with a vacancy capture rate A/√t, the vacancy fraction A/(A + lb·√t) has the temperature derivative −A·lb/(2√t·(A + lb·√t)²). -/
theorem deriv_vacancy_fraction_fast_escape_limit (lb A t : ℝ) (hlb : 0 < lb) (hA : 0 < A) (ht : 0 < t) :
    deriv (fun t ↦ A / (A + lb * √t)) t = (-A) * lb / (2 * √t * (A + lb * √t) ^ 2) := by
  have hder : HasDerivAt (fun t ↦ A / (A + lb * √t)) _ t :=
    (hasDerivAt_const _ A).fun_div ((((hasDerivAt_id' _).sqrt (by positivity)).const_mul lb).const_add A) (by positivity)
  rw [hder.deriv]
  field_simp
  ring

end PositronDetrappingFromMgAcceptorsIn
